import Mathlib

/-!
# PPh₃ inhibition of a rhodium-catalysed alkene hydrogenation

In a steady-state model of alkene hydrogenation with RhCl(PPh₃)₃, a rhodium complex binds one alkene (rate constant k₁), then releases it (k₋₁) or irreversibly forms alkane (k₂). Free PPh₃ can bind reversibly to the complex before or after the alkene does, giving dead ends. Temperature and dissolved H₂ are constant. At free alkene concentration S the rate is v = vm·S/(km·(1 + p/kc) + S·(1 + p/ku)).

Here p and p2 are free PPh₃ concentrations, km = (k₋₁ + k₂)/k₁, and vm is k₂ times the total rhodium concentration. The dissociation constants of PPh₃ are kc for the complex without alkene and ku for the complex with alkene. The slopes of 1/v against 1/S are m1 at p and m2 at p2.
-/

open Real

namespace PphInhibitionOfARhodiumCatalysed

/-- At the formal alkene concentration S = −km·ku/kc, the rate law gives 1/v = (1 − kc/ku)/vm for every positive free PPh₃ concentration p, provided the rate and its denominator are nonzero there. -/
theorem reciprocal_rate_at_crossing_point (p km kc ku vm : ℝ) (hp : 0 < p) (hkm : 0 < km) (hkc : 0 < kc) (hku : 0 < ku)
    (hvm : 0 < vm)
    (hne : vm * ((-km) * ku / kc) / (km * (1 + p / kc) + (-km) * ku / kc * (1 + p / ku)) ≠ 0)
    (hne1 : km * (1 + p / kc) + (-km) * ku / kc * (1 + p / ku) ≠ 0) :
    1 / (vm * ((-km) * ku / kc) / (km * (1 + p / kc) + (-km) * ku / kc * (1 + p / ku))) = (1 - kc / ku) / vm := by
  field_simp
  ring

/-- If the slopes m1 and m2 of the reciprocal plot at free PPh₃ concentrations p and p2 differ, the dissociation constant kc of PPh₃ from the alkene-free complex equals (m1·p2 − m2·p)/(m2 − m1). -/
theorem dissociation_constant_from_two_slopes (p p2 km kc vm m1 m2 : ℝ) (hp : 0 < p) (hp2 : 0 < p2) (hkm : 0 < km) (hkc : 0 < kc)
    (hvm : 0 < vm) (hne : m2 - m1 ≠ 0) (em1 : m1 = km / vm * (1 + p / kc))
    (em2 : m2 = km / vm * (1 + p2 / kc)) :
    (m1 * p2 - m2 * p) / (m2 - m1) = kc := by
  subst em2 em1
  grind

end PphInhibitionOfARhodiumCatalysed
